import Mathlib

/-!
# Sheath with negative ions: identities behind the Bohm speed and the entry-speed threshold

A steady, planar, collisionless sheath contains cold positive ions (mass M, entry speed u, conserved flux) and Boltzmann electrons and negative ions (temperatures Tₑ, T₋, in volts). Ions are singly charged. At the edge, net charge, field and potential Φ vanish.

Here x = −Φ/Tₑ is the scaled potential drop, w = u/√(eTₑ/M), g = Tₑ/T₋, and a is the edge ratio of negative-ion density to electron density nₑₛ. The net charge density in units of e·nₑₛ is rhos. Integrating Poisson's equation equates half the squared scaled field to
G(x) = (1+a)[w²(√(1+2x/w²)−1)−p(x)],
where
p(x) = [1−exp(−x)+(a/g)(1−exp(−gx))]/(1+a),
written ps, collects the negative species. For G(x) to be positive, w² must exceed hs = ps²/(2(x−ps)). Near the edge, G = Ax²/2+Bx³/6+…, with B = 3(1+a)/w⁴−1−g²a; A vanishes at the Bohm speed, w² = (1+a)/(1+ga).
-/

open Real

namespace SheathWithNegativeIonsIdentitiesBehind

/-- For positive x, w, a and g, the derivative of G with respect to the scaled potential drop x equals the scaled net charge density: the positive-ion density minus the electron and negative-ion densities. -/
theorem first_integral_deriv_eq_charge_density (x w a g rhos : ℝ) (hx : 0 < x) (hw : 0 < w) (ha : 0 < a) (hg : 0 < g)
    (erhos : rhos = (1 + a) / √(1 + 2 * x / w ^ 2) - exp (-x) - a * exp ((-g) * x)) :
    deriv (fun x ↦ (1 + a) * (w ^ 2 * (√(1 + 2 * x / w ^ 2) - 1) - (1 - exp (-x) + a / g * (1 - exp ((-g) * x))) / (1 + a))) x = rhos := by
  subst erhos
  have hder : HasDerivAt (fun x ↦ (1 + a) * (w ^ 2 * (√(1 + 2 * x / w ^ 2) - 1) - (1 - exp (-x) + a / g * (1 - exp ((-g) * x))) / (1 + a))) _ x :=
    ((((((((hasDerivAt_id' _).const_mul 2).div_const (w ^ 2)).const_add 1).sqrt (by positivity)).sub_const 1).const_mul (w ^ 2)).fun_sub ((((hasDerivAt_id' _).fun_neg.exp.const_sub 1).fun_add ((((hasDerivAt_id' _).const_mul (-g)).exp.const_sub 1).const_mul (a / g))).div_const (1 + a))).const_mul (1 + a)
  rw [hder.deriv]
  field_simp
  ring

/-- The function G vanishes at the sheath edge x = 0, stated as G(0) + 1 = 1. -/
theorem first_integral_vanishes_at_edge (w a g : ℝ) (hw : 0 < w) (ha : 0 < a) (hg : 0 < g) :
    (1 + a) * (w ^ 2 * (√(1 + 2 * 0 / w ^ 2) - 1) - (1 - exp (-0) + a / g * (1 - exp ((-g) * 0))) / (1 + a)) + 1 = 1 := by
  norm_num

/-- For positive a and g, the coefficient B at the Bohm speed, 3(1+ga)²/(1+a) − 1 − g²a, equals (2g²a² − (g² − 6g + 1)a + 2)/(1+a). -/
theorem cubic_coefficient_at_bohm_speed_as_fraction (a g : ℝ) (ha : 0 < a) (hg : 0 < g) :
    3 * (1 + g * a) ^ 2 / (1 + a) - 1 - g ^ 2 * a = (2 * g ^ 2 * a ^ 2 - (g ^ 2 - 6 * g + 1) * a + 2) / (1 + a) := by
  field_simp
  ring

/-- For positive x, a and g, the derivative of p with respect to the scaled potential drop x is (exp(−x) + a·exp(−gx))/(1+a), the combined density of electrons and negative ions relative to its edge value. -/
theorem negative_species_term_deriv (x a g : ℝ) (hx : 0 < x) (ha : 0 < a) (hg : 0 < g) :
    deriv (fun x ↦ (1 - exp (-x) + a / g * (1 - exp ((-g) * x))) / (1 + a)) x = (exp (-x) + a * exp ((-g) * x)) / (1 + a) := by
  have hder : HasDerivAt (fun x ↦ (1 - exp (-x) + a / g * (1 - exp ((-g) * x))) / (1 + a)) _ x :=
    (((hasDerivAt_id' _).fun_neg.exp.const_sub 1).fun_add ((((hasDerivAt_id' _).const_mul (-g)).exp.const_sub 1).const_mul (a / g))).div_const (1 + a)
  rw [hder.deriv]
  field_simp

/-- At a positive drop x different from ps, the value w² = hs satisfies w⁴ + 2xw² = (w² + ps)², the squared form of the zero-field condition G(x) = 0. -/
theorem threshold_solves_squared_zero_field_condition (x a g ps hs : ℝ) (hx : 0 < x) (ha : 0 < a) (hg : 0 < g) (hne : 2 * (x - ps) ≠ 0)
    (eps : ps = (1 - exp (-x) + a / g * (1 - exp ((-g) * x))) / (1 + a))
    (ehs : hs = ps ^ 2 / (2 * (x - ps))) :
    hs ^ 2 + 2 * x * hs = (hs + ps) ^ 2 := by
  subst ehs eps
  grind

end SheathWithNegativeIonsIdentitiesBehind
